import Mathlib

/-!
# Electric field in a square array of cylindrical pores

Long circular pores of radius a and relative permittivity u lie in a matrix of relative permittivity w, across an applied field E₀ (voltage over film thickness). Both media are linear and isotropic, without free charge. The pores form a square array with area fraction q, and each acts on the others as a line dipole. The contrast is ls = (w − u)/(w + u), and mult is the pore field divided by E₀, taken as 2w/(w + u + q(w − u)). Near a pore, r is the distance from its axis and θ the angle from the field direction. In the theorems on the cos θ potential, g is the exciting field, produced at the pore by all other sources. In the theorem on the cos 3θ potential, −g is instead the coefficient of r³ cos 3θ in the exciting potential.
-/

open Real

namespace ElectricFieldInASquareArray

/-- At the pore wall r = a, the coefficient of cos θ in the matrix potential equals that in the pore potential. -/
theorem dipole_potential_continuous_at_pore_wall (u w a g : ℝ) (hu : 0 < u) (hw : 0 < w) (ha : 0 < a) (hg : 0 < g) :
    (-g) * a - (w - u) / (w + u) * a ^ 2 * g / a = (-2) * w / (u + w) * g * a := by
  field_simp
  ring

/-- At r = a, permittivity times the radial derivative of the cos θ coefficient of the potential is the same in the matrix and in the pore. -/
theorem dipole_normal_displacement_continuous_at_pore_wall (u w a g : ℝ) (hu : 0 < u) (hw : 0 < w) (ha : 0 < a) (hg : 0 < g) :
    w * deriv (fun r ↦ (-g) * r - (w - u) / (w + u) * a ^ 2 * g / r) a = u * deriv (fun r ↦ (-2) * w / (u + w) * g * r) a := by
  have hder1 : HasDerivAt (fun r ↦ (-g) * r - (w - u) / (w + u) * a ^ 2 * g / r) _ a :=
    ((hasDerivAt_id' _).const_mul (-g)).fun_sub ((hasDerivAt_const _ ((w - u) / (w + u) * a ^ 2 * g)).fun_div (hasDerivAt_id' _) (by positivity))
  have hder2 : HasDerivAt (fun r ↦ (-2) * w / (u + w) * g * r) _ a :=
    (hasDerivAt_id' _).const_mul ((-2) * w / (u + w) * g)
  rw [hder1.deriv, hder2.deriv]
  field_simp
  ring

/-- The ratio of pore field to applied field, given by the permittivities and the pore area fraction, equals (1 + ls)/(1 + ls·q). -/
theorem pore_field_ratio_in_terms_of_contrast (u w q ls mult : ℝ) (hu : 0 < u) (hw : 0 < w) (hq : 0 < q)
    (hne : w + u + q * (w - u) ≠ 0) (hne1 : 1 + ls * q ≠ 0) (els : ls = (w - u) / (w + u))
    (emult : mult = 2 * w / (w + u + q * (w - u))) :
    mult = (1 + ls) / (1 + ls * q) := by
  subst emult els
  field_simp
  ring

/-- The derivative of the ratio of pore field to applied field with respect to the pore area fraction q, taken at q = 0, is −ls·(1 + ls). -/
theorem pore_field_ratio_slope_at_zero_porosity (u w ls : ℝ) (hu : 0 < u) (hw : 0 < w) (hne : w + u + 0 * (w - u) ≠ 0)
    (els : ls = (w - u) / (w + u)) :
    deriv (fun q ↦ 2 * w / (w + u + q * (w - u))) 0 = (-ls) * (1 + ls) := by
  subst els
  have hder : HasDerivAt (fun q ↦ 2 * w / (w + u + q * (w - u))) _ 0 :=
    (hasDerivAt_const _ (2 * w)).fun_div (((hasDerivAt_id' _).mul_const (w - u)).const_add (w + u)) (by positivity)
  rw [hder.deriv]
  field_simp
  ring

/-- If the field averages to E₀ over a cell and to mult·E₀ over the pore, its mean over the matrix is E₀/(1 + ls·q). -/
theorem mean_matrix_field_ratio (u w q ls mult : ℝ) (hu : 0 < u) (hw : 0 < w) (hq : 0 < q)
    (hne : w + u + q * (w - u) ≠ 0) (hne1 : 1 - q ≠ 0) (hne2 : 1 + ls * q ≠ 0)
    (els : ls = (w - u) / (w + u)) (emult : mult = 2 * w / (w + u + q * (w - u))) :
    (1 - q * mult) / (1 - q) = 1 / (1 + ls * q) := by
  subst emult els
  field_simp
  ring

/-- At the pore wall r = a, the coefficient of cos 3θ in the matrix potential equals that in the pore potential. -/
theorem cubic_potential_continuous_at_pore_wall (u w a g : ℝ) (hu : 0 < u) (hw : 0 < w) (ha : 0 < a) (hg : 0 < g) :
    (-g) * a ^ 3 - (w - u) / (w + u) * a ^ 6 * g / a ^ 3 = (-(1 + (w - u) / (w + u))) * g * a ^ 3 := by
  field_simp
  ring

end ElectricFieldInASquareArray
